import Mathlib

/-!
# Esin–Markov shift of a diffuse double layer at fixed charge

A planar electrode with fixed surface charge density σ faces a z:z electrolyte of concentration c, with n ions of each sign per volume, at temperature T. Point ions obey the Poisson–Boltzmann equation with constant permittivity ε. There is no specific adsorption, the Stern layer is free of ions, and neither its potential drop nor the reference potential depends on c. With U = kT/(ze) and the reduced charge σ/√(8εkTn), the potential at the outer edge of the Stern layer is φ₂ = 2U arsinh(reduced charge). The shift coefficient of the electrode potential E is Γ = ∂E/∂ln c = −U tanh(φ₂/(2U)).

In the theorems, y is the reduced charge with its sign and s is its magnitude. Thus arsinh y is φ₂/(2U), y/√(1 + y²) is −Γ/U, and s/√(1 + s²) is |Γ|/U. The derivative is taken with respect to s, and log is the natural logarithm.
-/

open Real

namespace EsinMarkovShiftOfADiffuse

/-- For a reduced charge y, tanh(arsinh y) equals y/√(1 + y²). These are the two expressions for −Γ/U, in terms of the potential φ₂ and in terms of the charge. -/
theorem tanh_arsinh_reduced_charge (y : ℝ) (hne : √(1 + y ^ 2) ≠ 0) :
    tanh (arsinh y) = y / √(1 + y ^ 2) := by
  norm_num

/-- For s > 0, the local exponent of |Γ|/U = s/√(1 + s²), that is, s times the derivative of its logarithm with respect to s, equals 1/(1 + s²). -/
theorem local_exponent_of_shift_in_reduced_charge (s : ℝ) (hs : 0 < s) :
    s * deriv (fun s ↦ log (s / √(1 + s ^ 2))) s = 1 / (1 + s ^ 2) := by
  have hder : HasDerivAt (fun s ↦ log (s / √(1 + s ^ 2))) _ s :=
    ((hasDerivAt_id' _).fun_div ((((hasDerivAt_id' _).fun_pow 2).const_add 1).sqrt (by positivity)) (by positivity)).log (by positivity)
  rw [hder.deriv]
  field_simp
  rw [Real.sq_sqrt (by positivity)]
  ring

end EsinMarkovShiftOfADiffuse
